import Mathlib

/-!
# Coverage of a pair of grain-boundary sites

Two neighbouring sites in a metal's grain boundary each hold either a host atom or a solute atom. They exchange atoms with a large bulk reservoir at temperature T, in which host and solute mix ideally and the solute fraction is x. The weight of a state with one given site holding solute and the other host is a = (x/(1 − x))·exp(−ΔG₀/kT), relative to both sites holding host. Here ΔG₀ is the Gibbs energy of exchanging a bulk solute atom with a boundary host atom when the other site holds host, without the configurational mixing terms. Two solute atoms in the pair add the energy w, which enters through b = exp(−w/kT). The four states sum to the partition function 1 + 2a + a²b. The coverage is the mean fraction of the two sites that hold solute.
-/

open Real

namespace CoverageOfAPairOfGrain

/-- For positive a and b, half of a times the derivative with respect to a of the logarithm of the pair's partition function equals the coverage (a + a²b)/(1 + 2a + a²b). -/
theorem coverage_from_log_partition_function (a b : ℝ) (ha : 0 < a) (hb : 0 < b) :
    a * deriv (fun a ↦ log (1 + 2 * a + a ^ 2 * b)) a / 2 = (a + a ^ 2 * b) / (1 + 2 * a + a ^ 2 * b) := by
  have hder : HasDerivAt (fun a ↦ log (1 + 2 * a + a ^ 2 * b)) _ a :=
    ((((hasDerivAt_id' _).const_mul 2).const_add 1).fun_add (((hasDerivAt_id' _).fun_pow 2).mul_const b)).log (by positivity)
  rw [hder.deriv]
  ring

/-- For positive b, the coverage of the pair is 1/2 when a has the value 1/√b. -/
theorem coverage_half_at_inv_sqrt_b (b : ℝ) (hb : 0 < b) :
    (1 / √b + (1 / √b) ^ 2 * b) / (1 + 2 * (1 / √b) + (1 / √b) ^ 2 * b) = 1 / 2 := by
  grind

end CoverageOfAPairOfGrain
